import Mathlib

/-!
# Radiative recombination of excess carriers in a semiconductor

In a homogeneous semiconductor, electrons and holes recombine only radiatively. Emitted photons leave, and the radiation inside stays thermal. Dopant charge is fixed and the sample neutral, so both carriers have the same excess density d over their equilibrium densities n0 and p0, which obey Boltzmann statistics. The recombination coefficient b does not depend on the densities.

For the decay, s = n0 + p0, external generation stops at time zero with excess d0, and law is the excess at time t. The reciprocals of d0 and law are r0 and r1, and q = exp(b·s·t).

A two-level model replaces each band by one level with m states per volume: n are filled in the upper level, p are empty in the lower. All pairs of states couple equally, mean rates are products of mean densities, and v is the thermal photon occupation at the level spacing.
-/

open Real

namespace RadiativeRecombinationOfExcessCarriersIn

/-- The net radiative recombination rate, b times the difference between the carrier density product and its equilibrium value, equals b·d·(n0 + p0 + d). -/
theorem net_recombination_rate_in_terms_of_excess (n0 p0 d b : ℝ) (hn0 : 0 < n0) (hp0 : 0 < p0) (hd : 0 < d) (hb : 0 < b) :
    b * ((n0 + d) * (p0 + d) - n0 * p0) = b * d * (n0 + p0 + d) := by
  ring

/-- The time derivative of the closed-form excess density equals −b·law·(s + law), as the rate equation for radiative recombination requires. -/
theorem excess_decay_law_satisfies_rate_equation (d0 s t b law : ℝ) (hd0 : 0 < d0) (hs : 0 < s) (ht : 0 < t) (hb : 0 < b)
    (hne : (s + d0) * exp (b * s * t) - d0 ≠ 0)
    (elaw : law = s * d0 / ((s + d0) * exp (b * s * t) - d0)) :
    deriv (fun t ↦ s * d0 / ((s + d0) * exp (b * s * t) - d0)) t = (-b) * law * (s + law) := by
  subst elaw
  have hder : HasDerivAt (fun t ↦ s * d0 / ((s + d0) * exp (b * s * t) - d0)) _ t :=
    (hasDerivAt_const _ (s * d0)).fun_div ((((hasDerivAt_id' _).const_mul (b * s)).exp.const_mul (s + d0)).sub_const d0) hne
  rw [hder.deriv]
  grind

/-- In the two-level model, emission minus absorption, divided by the spontaneous emission coefficient, equals the product of the densities n and p, each shifted by v·m, minus v·(1 + v)·m². -/
theorem two_level_net_rate_as_shifted_density_product (n p m v : ℝ) (hn : 0 < n) (hp : 0 < p) (hm : 0 < m) (hv : 0 < v) :
    (1 + v) * n * p - v * (m - n) * (m - p) = (n + v * m) * (p + v * m) - v * (1 + v) * m ^ 2 := by
  ring

/-- For an excess that follows the decay law, the reciprocal of the equilibrium density sum s equals (r1 − q·r0)/(q − 1), with the growth factor q = exp(b·s·t). -/
theorem equilibrium_density_sum_from_reciprocal_excesses (d0 s t b q r0 law r1 : ℝ) (hd0 : 0 < d0) (hs : 0 < s) (ht : 0 < t) (hb : 0 < b)
    (hne : (s + d0) * exp (b * s * t) - d0 ≠ 0) (hne1 : law ≠ 0) (hne2 : q - 1 ≠ 0)
    (eq : q = exp (b * s * t)) (er0 : r0 = 1 / d0)
    (elaw : law = s * d0 / ((s + d0) * exp (b * s * t) - d0)) (er1 : r1 = 1 / law) :
    (r1 - q * r0) / (q - 1) = 1 / s := by
  subst er1 elaw er0 eq
  grind

end RadiativeRecombinationOfExcessCarriersIn
